import Mathlib

/-!
# Temperature dependence of nitride thickness under a logarithmic growth law

A bare silicon wafer is nitrided in NH₃ at constant absolute temperature Ts. The nitride thickness x is assumed to obey dx/dts = vs·exp(−x/Ls), starting from zero, where ts is the time and Ls is the added thickness that lowers the rate by a factor e. The bare-surface rate is vs = As·exp(−Es/(ks·Ts)), with prefactor As, activation energy Es and Boltzmann's constant ks. The theorems start from the solution x = Ls·ln(1 + vs·ts/Ls) or its late-time form Ls·ln(vs·ts/Ls), which applies for ts ≫ Ls/vs.

The variable ws is 1/Ts, and ds is the amount by which the wafer is hotter than the set point Ts because the pyrometer reads low. Ls, As and Es are constants. In the last theorem the length Ls is replaced by Ls + bs·Ts, with temperature slope bs and intercept Ls. All quantities are positive.
-/

open Real

namespace TemperatureDependenceOfNitrideThicknessUnder

/-- The time derivative of the thickness Ls·ln(1 + vs·ts/Ls) is the bare-surface rate vs divided by 1 + vs·ts/Ls. -/
theorem growth_rate_of_logarithmic_thickness (Ls vs ts : ℝ) (hLs : 0 < Ls) (hvs : 0 < vs) (hts : 0 < ts) :
    deriv (fun ts ↦ Ls * log (1 + vs * ts / Ls)) ts = vs / (1 + vs * ts / Ls) := by
  have hder : HasDerivAt (fun ts ↦ Ls * log (1 + vs * ts / Ls)) _ ts :=
    (((((hasDerivAt_id' _).const_mul vs).div_const Ls).const_add 1).log (by positivity)).const_mul Ls
  rw [hder.deriv]
  field_simp

/-- At fixed time, the derivative of the late-time thickness with respect to the inverse temperature ws is −Ls·Es/ks, independent of both temperature and anneal time. -/
theorem late_time_thickness_slope_against_inverse_temperature (Ls ts Es ks As ws : ℝ) (hLs : 0 < Ls) (hts : 0 < ts) (hEs : 0 < Es) (hks : 0 < ks)
    (hAs : 0 < As) (hws : 0 < ws) :
    deriv (fun ws ↦ Ls * log (As * exp ((-Es) * ws / ks) * ts / Ls)) ws = (-Ls) * Es / ks := by
  have hder : HasDerivAt (fun ws ↦ Ls * log (As * exp ((-Es) * ws / ks) * ts / Ls)) _ ws :=
    (((((((hasDerivAt_id' _).const_mul (-Es)).div_const ks).exp.const_mul As).mul_const ts).div_const Ls).log (by positivity)).const_mul Ls
  rw [hder.deriv]
  field_simp

/-- At fixed time and constant Ls, the derivative of the late-time thickness with respect to temperature is Ls·Es/(ks·Ts²), independent of the anneal time. -/
theorem late_time_thickness_temperature_sensitivity (Ls ts Es Ts ks As : ℝ) (hLs : 0 < Ls) (hts : 0 < ts) (hEs : 0 < Es) (hTs : 0 < Ts)
    (hks : 0 < ks) (hAs : 0 < As) :
    deriv (fun Ts ↦ Ls * log (As * exp ((-Es) / (ks * Ts)) * ts / Ls)) Ts = Ls * Es / (ks * Ts ^ 2) := by
  have hder : HasDerivAt (fun Ts ↦ Ls * log (As * exp ((-Es) / (ks * Ts)) * ts / Ls)) _ Ts :=
    ((((((hasDerivAt_const _ (-Es)).fun_div ((hasDerivAt_id' _).const_mul ks) (by positivity)).exp.const_mul As).mul_const ts).div_const Ls).log (by positivity)).const_mul Ls
  rw [hder.deriv]
  field_simp
  ring

/-- For a temperature offset ds, the first-order thickness error Ls·Es·ds/(ks·Ts²) divided by the unexpanded late-time error (Ls·Es/ks)·(1/Ts − 1/(Ts + ds)) equals 1 + ds/Ts. -/
theorem ratio_of_first_order_to_unexpanded_thickness_error (Ls Es Ts ks ds : ℝ) (hLs : 0 < Ls) (hEs : 0 < Es) (hTs : 0 < Ts) (hks : 0 < ks)
    (hds : 0 < ds) (hne : Ls * Es / ks * (1 / Ts - 1 / (Ts + ds)) ≠ 0) :
    Ls * Es * ds / (ks * Ts ^ 2) / (Ls * Es / ks * (1 / Ts - 1 / (Ts + ds))) = 1 + ds / Ts := by
  grind

/-- If the length in the growth law is L = Ls + bs·Ts, the temperature derivative of the late-time thickness at fixed time is L·Es/(ks·Ts²) + bs·(ln(vs·ts/L) − 1), where vs is the bare-surface rate at Ts. -/
theorem late_time_sensitivity_with_length_linear_in_temperature (Ls ts Es Ts ks As bs : ℝ) (hLs : 0 < Ls) (hts : 0 < ts) (hEs : 0 < Es) (hTs : 0 < Ts)
    (hks : 0 < ks) (hAs : 0 < As) (hbs : 0 < bs) :
    deriv (fun Ts ↦ (Ls + bs * Ts) * log (As * exp ((-Es) / (ks * Ts)) * ts / (Ls + bs * Ts))) Ts = (Ls + bs * Ts) * Es / (ks * Ts ^ 2) + bs * (log (As * exp ((-Es) / (ks * Ts)) * ts / (Ls + bs * Ts)) - 1) := by
  have hder : HasDerivAt (fun Ts ↦ (Ls + bs * Ts) * log (As * exp ((-Es) / (ks * Ts)) * ts / (Ls + bs * Ts))) _ Ts :=
    (((hasDerivAt_id' _).const_mul bs).const_add Ls).fun_mul ((((((hasDerivAt_const _ (-Es)).fun_div ((hasDerivAt_id' _).const_mul ks) (by positivity)).exp.const_mul As).mul_const ts).fun_div (((hasDerivAt_id' _).const_mul bs).const_add Ls) (by positivity)).log (by positivity))
  rw [hder.deriv]
  field_simp
  ring

end TemperatureDependenceOfNitrideThicknessUnder
